import Mathlib

/-!
# Debye screening of an exciton: steps toward a variational bound on its binding energy

An electron and a hole (reduced mass ms, isotropic parabolic bands) attract in a medium of absolute permittivity ep. Free electrons and holes, each of density nn, screen the attraction statically, locally and linearly in the electrostatic potential phi. They obey Boltzmann statistics or, alternatively, Fermi–Dirac statistics with carrier energy z and chemical potential eta, both measured from the band edge. q is the elementary charge, th is kT, and hb is ħ.

The unscreened exciton has Bohr radius a = 4π·ep·hb²/(ms·q²) and Rydberg energy R = hb²/(2·ms·a²). With separation ρ in units of a and energy in units of R, the relative Hamiltonian is −∇² − 2exp(−sρ)/ρ, where s is a divided by the screening length. Its expectation value in the normalised trial state proportional to exp(−xρ), the trial energy, is taken as given: x² − 8x³/(2x+s)².
-/

open Real

namespace DebyeScreeningOfAnExcitonSteps

/-- The charge density induced in Boltzmann holes and electrons, q·nn·[exp(−q·phi/th) − exp(q·phi/th)], has derivative −2·nn·q²/th with respect to the potential phi at phi = 0. -/
theorem boltzmann_induced_charge_linear_coefficient (q nn th : ℝ) (hq : 0 < q) (hnn : 0 < nn) (hth : 0 < th) :
    deriv (fun phi ↦ q * nn * (exp ((-q) * phi / th) - exp (q * phi / th))) 0 = (-2) * nn * q ^ 2 / th := by
  have hder : HasDerivAt (fun phi ↦ q * nn * (exp ((-q) * phi / th) - exp (q * phi / th))) _ 0 :=
    ((((hasDerivAt_id' _).const_mul (-q)).div_const th).exp.fun_sub (((hasDerivAt_id' _).const_mul q).div_const th).exp).const_mul (q * nn)
  rw [hder.deriv]
  simp
  ring

/-- With the Bohr radius a = 4π·ep·hb²/(ms·q²), the two expressions hb²/(2·ms·a²) and q²/(8π·ep·a) for the exciton Rydberg energy are equal. -/
theorem exciton_rydberg_expressions_agree (q ep hb ms : ℝ) (hq : 0 < q) (hep : 0 < ep) (hhb : 0 < hb) (hms : 0 < ms) :
    hb ^ 2 / (2 * ms * (4 * π * ep * hb ^ 2 / (ms * q ^ 2)) ^ 2) = q ^ 2 / (8 * π * ep * (4 * π * ep * hb ^ 2 / (ms * q ^ 2))) := by
  field_simp
  ring

/-- For positive x and s, the trial energy x² − 8x³/(2x + s)² equals x²/(2x + s)² times (2x + s − 2)² − 4(1 − s). -/
theorem trial_energy_completed_square_form (x s : ℝ) (hx : 0 < x) (hs : 0 < s) :
    x ^ 2 - 8 * x ^ 3 / (2 * x + s) ^ 2 = x ^ 2 / (2 * x + s) ^ 2 * ((2 * x + s - 2) ^ 2 - 4 * (1 - s)) := by
  field_simp
  ring

/-- For positive s, the expression for the trial energy takes the value −(1 − s)(1 − s/2)² at x = 1 − s/2. -/
theorem trial_energy_at_x_eq_one_sub_half_s (s : ℝ) (hs : 0 < s) (hne : (2 * (1 - s / 2) + s) ^ 2 ≠ 0) :
    (1 - s / 2) ^ 2 - 8 * (1 - s / 2) ^ 3 / (2 * (1 - s / 2) + s) ^ 2 = (-(1 - s)) * (1 - s / 2) ^ 2 := by
  ring

/-- At a fixed carrier energy z > 0, the Fermi–Dirac occupation f = 1/[exp((z − eta)/th) + 1] has derivative f(1 − f)/th with respect to the chemical potential eta. -/
theorem fermi_dirac_derivative_in_chemical_potential (th z eta : ℝ) (hth : 0 < th) (hz : 0 < z) :
    deriv (fun eta ↦ 1 / (exp ((z - eta) / th) + 1)) eta = 1 / (exp ((z - eta) / th) + 1) * (1 - 1 / (exp ((z - eta) / th) + 1)) / th := by
  have hder : HasDerivAt (fun eta ↦ 1 / (exp ((z - eta) / th) + 1)) _ eta :=
    (hasDerivAt_const _ 1).fun_div ((((hasDerivAt_id' _).const_sub z).div_const th).exp.add_const 1) (by positivity)
  rw [hder.deriv]
  field_simp
  ring

end DebyeScreeningOfAnExcitonSteps
